import Mathlib

/-!
# Steps towards the Vosko–Perdew bound on the spin susceptibility of a metal

In the local spin-density approximation, a paramagnetic metal at zero temperature in a uniform field B has the second-order energy ½⟨m,Am⟩ − μ_B·B⟨1,m⟩ for spin density m. Here ⟨a,b⟩ = ∫ab d³r, and A = X⁻¹ − |f| is assumed positive definite, with X the non-interacting spin response and f < 0 the exchange-correlation spin kernel.

For a trial density m = cc·φ with amplitude cc and shape φ, write aa = ⟨φ,Aφ⟩, ss = ⟨1,φ⟩ and zz = μ_B·B. The Vosko–Perdew bound takes φ = γ, the Fermi-level density normalised to one, which satisfies Aγ = 1/Ns − fg. Ns is the Fermi-level density of states (both spins, whole volume), fg is |f|γ at one point, and Is = ∫γ²|f| d³r.

For a parabolic band, En is the Fermi energy above the band bottom, ms the band mass, and hb is ħ.
-/

open Real

namespace StepsTowardsTheVoskoPerdewBound

/-- For positive aa, ss and zz, the trial energy cc²·aa/2 − cc·zz·ss has zero derivative with respect to the amplitude cc at cc = zz·ss/aa. This is written as the derivative plus 1 being equal to 1. -/
theorem trial_energy_stationary_at_optimal_amplitude (aa ss zz : ℝ) (haa : 0 < aa) (hss : 0 < ss) (hzz : 0 < zz) :
    deriv (fun cc ↦ cc ^ 2 * aa / 2 - cc * zz * ss) (zz * ss / aa) + 1 = 1 := by
  have hder : HasDerivAt (fun cc ↦ cc ^ 2 * aa / 2 - cc * zz * ss) _ (zz * ss / aa) :=
    ((((hasDerivAt_id' _).fun_pow 2).mul_const aa).div_const 2).fun_sub (((hasDerivAt_id' _).mul_const zz).mul_const ss)
  rw [hder.deriv]
  grind

/-- For positive aa, ss and zz, the trial energy at the amplitude cc = zz·ss/aa equals −zz²·ss²/(2·aa). -/
theorem trial_energy_value_at_optimal_amplitude (aa ss zz : ℝ) (haa : 0 < aa) (hss : 0 < ss) (hzz : 0 < zz) :
    (zz * ss / aa) ^ 2 * aa / 2 - zz * ss / aa * zz * ss = (-zz ^ 2) * ss ^ 2 / (2 * aa) := by
  field_simp
  ring

/-- For positive Ns, Is and fg with Is·Ns ≠ 1, let S = 1/(1 − Is·Ns). Then 1 − Ns·S·(1/Ns − fg), the residual per unit μ_B·B of the equation Am = μ_B·B for the trial density m = μ_B·B·Ns·S·γ, equals Ns·S·(fg − Is). -/
theorem fermi_level_trial_residual_identity (Ns Is fg : ℝ) (hNs : 0 < Ns) (hIs : 0 < Is) (hfg : 0 < fg) (hne : 1 - Is * Ns ≠ 0) :
    1 - Ns / (1 - Is * Ns) * (1 / Ns - fg) = Ns / (1 - Is * Ns) * (fg - Is) := by
  grind

/-- For positive En, ms and hb, the derivative of the parabolic-band electron density (√(2·ms·En))³/(3π²·hb³) with respect to En, which is the density of states per volume for both spins, equals ms·k_F/(π²·hb²), where k_F = √(2·ms·En)/hb. -/
theorem parabolic_band_density_of_states_per_volume (En ms hb : ℝ) (hEn : 0 < En) (hms : 0 < ms) (hhb : 0 < hb) :
    deriv (fun En ↦ (√(2 * ms * En)) ^ 3 / (3 * π ^ 2 * hb ^ 3)) En = ms * (√(2 * ms * En) / hb) / (π ^ 2 * hb ^ 2) := by
  have hder : HasDerivAt (fun En ↦ (√(2 * ms * En)) ^ 3 / (3 * π ^ 2 * hb ^ 3)) _ En :=
    ((((hasDerivAt_id' _).const_mul (2 * ms)).sqrt (by positivity)).fun_pow 3).div_const (3 * π ^ 2 * hb ^ 3)
  rw [hder.deriv]
  field_simp
  ring

end StepsTowardsTheVoskoPerdewBound
